import Mathlib

/-!
# Two identities for the transmission of a rectangular tunnel barrier

Independent electrons of equal mass m in all regions tunnel at the Fermi energy through a rectangular barrier of thickness d between two uniform electrodes. For a given wave vector along the interfaces, k1 and k2 are the normal wave numbers in the left and right electrodes, and q is the decay constant in the barrier; all three are positive.

Matching wave functions gives the transmission 4·k1·k2·q²/[q²(k1 + k2)² + Π·sinh²(qd)], where Π = (k1² + q²)(k2² + q²). For an opaque barrier this becomes (16·k1·k2·q²/Π)·exp(−2qd).

Bardeen's golden-rule method instead gives 4π²·ν_L·ν_R·(ħ²q/m)²·exp(−2qd). Here ν_L = (m/ħ²)·2·k1/[π(k1² + q²)] is the left electrode's spectral density at its barrier face, and ν_R is the same with k2. The factors m/ħ² cancel in this product.
-/

open Real

namespace TwoIdentitiesForTheTransmissionOf

/-- The sum q²(k1 + k2)² + (q² − k1·k2)², which is the coefficient of sinh²(qd) in the denominator of the transmission, factors as (k1² + q²)(k2² + q²). -/
theorem transmission_denominator_identity (q k1 k2 : ℝ) (hq : 0 < q) (hk1 : 0 < k1) (hk2 : 0 < k2) :
    q ^ 2 * (k1 + k2) ^ 2 + (q ^ 2 - k1 * k2) ^ 2 = (k1 ^ 2 + q ^ 2) * (k2 ^ 2 + q ^ 2) := by
  ring

/-- The golden-rule prefactor, 4π²q² times the two electrodes' spectral densities in units of m/ħ², equals 16·k1·k2·q²/[(k1² + q²)(k2² + q²)], the prefactor of exp(−2qd) in the opaque-barrier transmission. -/
theorem golden_rule_prefactor_eq_opaque_barrier_prefactor (q k1 k2 : ℝ) (hq : 0 < q) (hk1 : 0 < k1) (hk2 : 0 < k2) :
    4 * π ^ 2 * (2 * k1 / (π * (k1 ^ 2 + q ^ 2))) * (2 * k2 / (π * (k2 ^ 2 + q ^ 2))) * q ^ 2 = 16 * k1 * k2 * q ^ 2 / ((k1 ^ 2 + q ^ 2) * (k2 ^ 2 + q ^ 2)) := by
  field_simp
  ring

end TwoIdentitiesForTheTransmissionOf
